import Mathlib

/-!
# Resonance and temperature in a ring resonator

One guided mode circulates in a ring at uniform temperature, and the coupler adds no phase. The number of wavelengths in the ring is effective index times closed path length divided by vacuum wavelength x. At resonance it equals the mode order M1.

Two index models occur. At fixed temperature, the index is nx = A + B/x², with group index ngx and path length L1. With temperature, it is A − B·x + g·T, where T is the temperature rise, A the index extrapolated to x = 0 at T = 0, −B the index's wavelength derivative at fixed temperature, and g its temperature derivative at fixed wavelength. Here the path length grows from L1 at T = 0 to Ls, with constant expansion coefficient q = (1/L)·dL/dT. lam1 is a wavelength given in closed form, and n1 the index there.
-/

open Real

namespace ResonanceAndTemperatureInARing

/-- For the index A + B/x², the derivative of the number of wavelengths in the ring with respect to the vacuum wavelength is minus the group index times the path length, divided by the wavelength squared. -/
theorem wavelength_derivative_of_wavelength_number (A B x L1 nx ngx : ℝ) (hA : 0 < A) (hB : 0 < B) (hx : 0 < x) (hL1 : 0 < L1)
    (enx : nx = A + B / x ^ 2) (engx : ngx = nx - x * deriv (fun x ↦ A + B / x ^ 2) x) :
    deriv (fun x ↦ (A + B / x ^ 2) * L1 / x) x = (-ngx) * L1 / x ^ 2 := by
  subst engx enx
  have hder1 : HasDerivAt (fun x ↦ (A + B / x ^ 2) * L1 / x) _ x :=
    ((((hasDerivAt_const _ B).fun_div ((hasDerivAt_id' _).fun_pow 2) (by positivity)).const_add A).mul_const L1).fun_div (hasDerivAt_id' _) (by positivity)
  have hder2 : HasDerivAt (fun x ↦ A + B / x ^ 2) _ x :=
    ((hasDerivAt_const _ B).fun_div ((hasDerivAt_id' _).fun_pow 2) (by positivity)).const_add A
  rw [hder1.deriv, hder2.deriv]
  ring

/-- For the index A − B·x + g·T, the derivative of the number of wavelengths in the ring with respect to temperature at fixed wavelength is Ls/x times the sum of two terms: the index's temperature derivative g, and the index times the expansion coefficient q. -/
theorem temperature_derivative_of_wavelength_number (A B x L1 g T q Ls : ℝ) (hA : 0 < A) (hB : 0 < B) (hx : 0 < x) (hL1 : 0 < L1)
    (hg : 0 < g) (hT : 0 < T) (hq : 0 < q) (eLs : Ls = L1 * exp (q * T)) :
    deriv (fun T ↦ (A - B * x + g * T) * (L1 * exp (q * T)) / x) T = Ls / x * (g + (A - B * x + g * T) * q) := by
  subst eLs
  have hder : HasDerivAt (fun T ↦ (A - B * x + g * T) * (L1 * exp (q * T)) / x) _ T :=
    ((((hasDerivAt_id' _).const_mul g).const_add (A - B * x)).fun_mul (((hasDerivAt_id' _).const_mul q).exp.const_mul L1)).div_const x
  rw [hder.deriv]
  ring

/-- For the index linear in wavelength and temperature, the wavelength lam1 = (A + g·T)·Ls/(M1 + B·Ls) satisfies the resonance condition at temperature rise T: mode order times wavelength equals effective index times path length. -/
theorem closed_form_wavelength_satisfies_resonance (A B L1 g T q M1 Ls lam1 n1 : ℝ) (hA : 0 < A) (hB : 0 < B) (hL1 : 0 < L1) (hg : 0 < g)
    (hT : 0 < T) (hq : 0 < q) (hM1 : 0 < M1) (eLs : Ls = L1 * exp (q * T))
    (elam1 : lam1 = (A + g * T) * Ls / (M1 + B * Ls)) (en1 : n1 = A - B * lam1 + g * T) :
    M1 * lam1 = n1 * Ls := by
  subst en1 elam1 eLs
  field_simp
  ring

end ResonanceAndTemperatureInARing
